import Mathlib

/-!
# Second-order Stark effect of a linear rigid rotor

A spinless, nonpolarizable linear rigid rotor with rotational constant B (an energy) and dipole moment μ, at angle θ to a static field F, has Hamiltonian BĴ² − μF cos θ. With λ = μF/B, the state with quantum numbers J, M (treated as reals) has energy Bε, where ε = J(J+1)+ε₂λ²+…. The coefficient ε₂ is eps2 for J>0 and e2 for J=0.

aJ and aJ1 are the squared field-free matrix elements of cos θ from J to J−1 and J+1 at fixed M. s20, s11, s22, s31 (digits n, k) are the coefficients of λᵏ in sₙ = ⟨cosⁿθ⟩. Formulas for these quantities enter as hypotheses; s11 = −2·e2 is the Hellmann–Feynman relation.

For J=0, with field-free s₂=1/3 and s₄=1/5, the hypervirial relations, taken as given, are
(1) 2εs₁ = λ(1−3s₂),
(2) (4ε−3)s₂ = 2ε−1+λ(3s₁−5s₃),
(3) 4(ε−2)s₁+6(2−ε)s₃ = −λ(5s₂−7s₄).
-/

open Real

namespace SecondOrderStarkEffectOfA

/-- For J > 0, the numerator obtained by putting the contributions of the levels J−1 and J+1 to 2ε₂ over a common denominator factors as (2J+1)(J(J+1) − 3M²). -/
theorem sum_over_states_numerator_factors (J M : ℝ) (hJ : 0 < J) :
    (J ^ 2 - M ^ 2) * (J + 1) * (2 * J + 3) - ((J + 1) ^ 2 - M ^ 2) * J * (2 * J - 1) = (2 * J + 1) * (J * (J + 1) - 3 * M ^ 2) := by
  ring

/-- For J > 0, if the field-free average of cos²θ is s20 = (2J(J+1) − 2M² − 1)/((2J−1)(2J+3)), then 3·s20 − 1 = 2(J(J+1) − 3M²)/((2J−1)(2J+3)). -/
theorem field_free_alignment_closed_form (J M s20 : ℝ) (hJ : 0 < J) (hne : (2 * J - 1) * (2 * J + 3) ≠ 0)
    (es20 : s20 = (2 * J * (J + 1) - 2 * M ^ 2 - 1) / ((2 * J - 1) * (2 * J + 3))) :
    3 * s20 - 1 = 2 * (J * (J + 1) - 3 * M ^ 2) / ((2 * J - 1) * (2 * J + 3)) := by
  subst es20
  grind

/-- For J > 0, with the closed form of s20, the hypervirial expression (3·s20 − 1)/(4J(J+1)) equals the sum-over-states coefficient eps2 = (J(J+1) − 3M²)/(2J(J+1)(2J−1)(2J+3)). -/
theorem alignment_formula_matches_sum_over_states (J M eps2 s20 : ℝ) (hJ : 0 < J) (hne : 2 * J * (J + 1) * (2 * J - 1) * (2 * J + 3) ≠ 0)
    (hne1 : (2 * J - 1) * (2 * J + 3) ≠ 0)
    (eeps2 : eps2 = (J * (J + 1) - 3 * M ^ 2) / (2 * J * (J + 1) * (2 * J - 1) * (2 * J + 3)))
    (es20 : s20 = (2 * J * (J + 1) - 2 * M ^ 2 - 1) / ((2 * J - 1) * (2 * J + 3))) :
    (3 * s20 - 1) / (4 * J * (J + 1)) = eps2 := by
  subst es20 eeps2
  grind

/-- The values s11 = −2·e2 and s22 = 4·e2²/3 satisfy 2·e2·s11 = −3·s22, the order λ³ of relation (1) for the ground state. -/
theorem ground_state_s22_satisfies_first_relation (e2 s11 s22 : ℝ) (es11 : s11 = (-2) * e2) (es22 : s22 = 4 * e2 ^ 2 / 3) :
    2 * e2 * s11 = (-3) * s22 := by
  subst es22 es11
  ring

/-- The values s11 = −2·e2 and s31 = −4·e2/3 − 1/45 satisfy −8·s11 + 12·s31 = −5/3 + 7/5, the order λ of relation (3) for the ground state. -/
theorem ground_state_s31_satisfies_third_relation (e2 s11 s31 : ℝ) (es11 : s11 = (-2) * e2) (es31 : s31 = (-4) * e2 / 3 - 1 / 45) :
    (-8) * s11 + 12 * s31 = (-5) / 3 + 7 / 5 := by
  subst es31 es11
  ring

/-- With s11 = −2·e2, s22 = 4·e2²/3 and s31 = −4·e2/3 − 1/45, the right side minus the left side of relation (2) at order λ² equals (2·e2 + 1/3)². -/
theorem ground_state_second_relation_residual_is_square (e2 s11 s22 s31 : ℝ) (es11 : s11 = (-2) * e2) (es22 : s22 = 4 * e2 ^ 2 / 3)
    (es31 : s31 = (-4) * e2 / 3 - 1 / 45) :
    2 * e2 + 3 * s11 - 5 * s31 - (4 * e2 / 3 - 3 * s22) = (2 * e2 + 1 / 3) ^ 2 := by
  subst es31 es22 es11
  ring

/-- The quadratic 4·e2² + 4·e2/3 + 1/9 in the ground state's second-order coefficient equals (2·e2 + 1/3)². -/
theorem ground_state_quadratic_is_perfect_square (e2 : ℝ) :
    4 * e2 ^ 2 + 4 * e2 / 3 + 1 / 9 = (2 * e2 + 1 / 3) ^ 2 := by
  ring

/-- For J > 0, the squared matrix elements aJ = (J² − M²)/((2J−1)(2J+1)) and aJ1 = ((J+1)² − M²)/((2J+1)(2J+3)) add up to the closed form of s20, the field-free average of cos²θ. -/
theorem squared_matrix_elements_sum_to_mean_cos_sq (J M aJ aJ1 s20 : ℝ) (hJ : 0 < J) (hne : (2 * J - 1) * (2 * J + 1) ≠ 0)
    (hne1 : (2 * J - 1) * (2 * J + 3) ≠ 0)
    (eaJ : aJ = (J ^ 2 - M ^ 2) / ((2 * J - 1) * (2 * J + 1)))
    (eaJ1 : aJ1 = ((J + 1) ^ 2 - M ^ 2) / ((2 * J + 1) * (2 * J + 3)))
    (es20 : s20 = (2 * J * (J + 1) - 2 * M ^ 2 - 1) / ((2 * J - 1) * (2 * J + 3))) :
    aJ + aJ1 = s20 := by
  subst es20 eaJ1 eaJ
  grind

end SecondOrderStarkEffectOfA
